import Mathlib

/-!
# Two-photon exposure of a resist: initiator conversion and the voxel volume integrand

An undepleted paraxial Gaussian beam with waist w and Rayleigh range z_R is focused into a negative-tone resist. Two-photon absorption converts the initiator to radicals. The converted fraction is 1 − exp(−ks·ds), where ds is the quadratic dose ∫I² dt for intensity I, and ks = φδ/(2E²), with radical yield φ, two-photon cross-section δ and photon energy E. The voxel is the region where the dose reaches a fixed threshold, with no diffusion or shrinkage.

The symbol y = z/z_R is the distance z from the focal plane in units of the Rayleigh range. Summing the voxel's circular cross-sections and integrating by parts gives its volume as πw²z_R times the integral of (y² + y⁴/3)/(1 + y²) over y between the two tips.
-/

open Real

namespace TwoPhotonExposureOfAResist

/-- For positive ks and positive quadratic dose ds, the derivative of the converted fraction 1 − exp(−ks·ds) with respect to ds is ks·exp(−ks·ds). -/
theorem deriv_converted_fraction_wrt_quadratic_dose (ks ds : ℝ) (hks : 0 < ks) (hds : 0 < ds) :
    deriv (fun ds ↦ 1 - exp ((-ks) * ds)) ds = ks * exp ((-ks) * ds) := by
  have hder : HasDerivAt (fun ds ↦ 1 - exp ((-ks) * ds)) _ ds :=
    ((hasDerivAt_id' _).const_mul (-ks)).exp.const_sub 1
  rw [hder.deriv]
  ring

/-- The integrand (y² + y⁴/3)/(1 + y²) of the voxel volume equals y²/3 + 2/3 − 2/(3(1 + y²)). -/
theorem voxel_volume_integrand_decomposition (y : ℝ) (hne : 1 + y ^ 2 ≠ 0) (hne1 : 3 * (1 + y ^ 2) ≠ 0) :
    (y ^ 2 + y ^ 4 / 3) / (1 + y ^ 2) = y ^ 2 / 3 + 2 / 3 - 2 / (3 * (1 + y ^ 2)) := by
  field_simp
  ring

end TwoPhotonExposureOfAResist
